# A ground state unique up to phase has a density with the site symmetry of its Hamiltonian

## States, densities and the Hamiltonian

Let m be a finite set of basis configurations and ι a finite set of lattice sites. A state ψ is a complex vector with components ψ_a, a ∈ m, and an operator is a complex matrix indexed by m. The basis may describe one particle or many, at fixed or variable particle number.

In Lean 4 with Mathlib:

```lean
import Mathlib

open Matrix

namespace LatticeDensitySymmetry

noncomputable section

variable {m ι : Type*} [Fintype m] [DecidableEq m] [Fintype ι]
```

The inner product is conjugate-linear in its first argument, ⟨φ, χ⟩ = Σ_a φ_a* χ_a. The expectation value of an operator A in ψ is taken as

⟨A⟩_ψ = Re ⟨ψ, A ψ⟩.

For Hermitian A the real part changes nothing. With A = 1 this is the squared norm of ψ.

```lean
/-- The real part of the expectation value `⟨ψ, A ψ⟩`. -/
def expval (A : Matrix m m ℂ) (ψ : m → ℂ) : ℝ := (star ψ ⬝ᵥ A *ᵥ ψ).re
```

An on-site potential v assigns a real number v_i to each site i. With n_i the occupation operator of site i, the Hamiltonian is

H(v) = H₀ + Σ_i v_i n_i.

The matrix H₀ holds everything else: hopping and any interaction.

```lean
/-- The lattice Hamiltonian `H(v) = H₀ + ∑ᵢ vᵢ nᵢ` with on-site potential `v`. -/
def hamiltonian (H0 : Matrix m m ℂ) (n : ι → Matrix m m ℂ) (v : ι → ℝ) : Matrix m m ℂ :=
  H0 + ∑ i, (v i : ℂ) • n i
```

The density at site i is the expectation of the occupation,

ρ_i[ψ] = ⟨n_i⟩_ψ.

```lean
/-- The density at site `i` in the state `ψ`. -/
def density (n : ι → Matrix m m ℂ) (ψ : m → ℂ) (i : ι) : ℝ := expval (n i) ψ
```

A ground state is defined variationally. It is a vector ψ with ⟨1⟩_ψ = 1 such that

⟨H⟩_ψ ≤ ⟨H⟩_φ for every φ with ⟨1⟩_φ = 1.

For Hermitian H these are the normalised eigenvectors of the lowest eigenvalue. The competition runs over the whole space spanned by m, so a fixed particle number is imposed by choosing m accordingly.

```lean
/-- A ground state is a normalised state of least energy expectation. -/
def IsGroundState (H : Matrix m m ℂ) (ψ : m → ℂ) : Prop :=
  expval 1 ψ = 1 ∧ ∀ φ, expval 1 φ = 1 → expval H ψ ≤ expval H φ
```

A lattice symmetry is a matrix U together with a permutation σ of the sites, such that

U†U = 1, U H₀ = H₀ U, U† n_i U = n_σ(i) for every i.

Translations of a periodic chain and reflections of a molecule are typical cases. The last equation fixes the direction in which σ acts.

```lean
/-- `U` is unitary, commutes with `H₀`, and permutes the site occupations by `σ`. -/
structure LatticeSymmetry (H0 : Matrix m m ℂ) (n : ι → Matrix m m ℂ)
    (U : Matrix m m ℂ) (σ : Equiv.Perm ι) : Prop where
  unitary : Uᴴ * U = 1
  comm : U * H0 = H0 * U
  site : ∀ i, Uᴴ * n i * U = n (σ i)
```

Apart from hypotheses about ground states, these three equations are all that the general theorems use about H₀ and the n_i. Hermiticity is not assumed, and neither is any algebra of the occupation operators. The physical reading supplies both.

## How the symmetry acts on energies and densities

Moving U from the state to the operator gives

⟨Uψ, A Uψ⟩ = ⟨ψ, U†A U ψ⟩,

and therefore ⟨A⟩_Uψ = ⟨U†AU⟩_ψ. This holds for any matrix U.

```lean
variable {H0 U : Matrix m m ℂ} {n : ι → Matrix m m ℂ} {σ : Equiv.Perm ι}
  {v : ι → ℝ} {ψ : m → ℂ}

omit [DecidableEq m] in
/-- The expectation of `A` in the state `Uψ` is that of `U† A U` in `ψ`. -/
theorem expval_mulVec (A U : Matrix m m ℂ) (ψ : m → ℂ) :
    expval A (U *ᵥ ψ) = expval (Uᴴ * A * U) ψ := by
  unfold expval
  rw [Matrix.star_mulVec, ← Matrix.dotProduct_mulVec]
  simp only [Matrix.mulVec_mulVec, Matrix.mul_assoc]
```

Write v∘σ for the permuted potential, (v∘σ)_i = v_σ(i). Since U commutes with H₀, U†H₀U = U†U H₀ = H₀. The potential term transforms as

U† (Σ_i v_σ(i) n_i) U = Σ_i v_σ(i) n_σ(i) = Σ_j v_j n_j,

where the last step renames σ(i) as j. Adding the two parts gives

U† H(v∘σ) U = H(v).

```lean
/-- Conjugation by the symmetry turns the permuted potential back into the original one. -/
theorem hamiltonian_covariance (h : LatticeSymmetry H0 n U σ) (v : ι → ℝ) :
    Uᴴ * hamiltonian H0 n (v ∘ σ) * U = hamiltonian H0 n v := by
  have h0 : Uᴴ * H0 * U = H0 := by
    rw [mul_assoc, ← h.comm, ← mul_assoc, h.unitary, one_mul]
  unfold hamiltonian
  rw [mul_add, add_mul, h0, Finset.mul_sum, Finset.sum_mul]
  congr 1
  -- relabel the sites by `σ`
  rw [← Equiv.sum_comp σ (fun i => (v i : ℂ) • n i)]
  refine Finset.sum_congr rfl fun i _ => ?_
  simp only [Function.comp_apply, Matrix.mul_smul, Matrix.smul_mul, h.site]
```

In the code, `h0` is the statement about H₀, and `Equiv.sum_comp` does the renaming, after which the two sums are compared term by term.

The density follows from the first identity with A = n_i:

ρ_i[Uψ] = ⟨U† n_i U⟩_ψ = ⟨n_σ(i)⟩_ψ = ρ_σ(i)[ψ].

```lean
omit [Fintype ι] in
/-- The density of the transformed state is the permuted density. -/
theorem density_mulVec (h : LatticeSymmetry H0 n U σ) (ψ : m → ℂ) (i : ι) :
    density n (U *ᵥ ψ) i = density n ψ (σ i) := by
  unfold density
  rw [expval_mulVec, h.site]
```

Now let ψ be a ground state of H(v). For every vector χ,

⟨1⟩_Uχ = ⟨1⟩_χ and ⟨H(v∘σ)⟩_Uχ = ⟨H(v)⟩_χ.

So Uψ is normalised. Let φ be any normalised trial state for H(v∘σ), and put χ = U†φ. Because U is a square matrix, U†U = 1 implies UU† = 1, so φ = Uχ and χ is normalised too. Then

⟨H(v∘σ)⟩_Uψ = ⟨H(v)⟩_ψ ≤ ⟨H(v)⟩_χ = ⟨H(v∘σ)⟩_φ,

and Uψ is a ground state of H(v∘σ).

```lean
/-- The symmetry carries ground states of `H(v)` to ground states of `H(v ∘ σ)`. -/
theorem groundState_mulVec (h : LatticeSymmetry H0 n U σ)
    (hψ : IsGroundState (hamiltonian H0 n v) ψ) :
    IsGroundState (hamiltonian H0 n (v ∘ σ)) (U *ᵥ ψ) := by
  have norm_eq : ∀ χ, expval 1 (U *ᵥ χ) = expval 1 χ := fun χ => by
    rw [expval_mulVec, mul_one, h.unitary]
  have energy_eq : ∀ χ, expval (hamiltonian H0 n (v ∘ σ)) (U *ᵥ χ)
      = expval (hamiltonian H0 n v) χ := fun χ => by
    rw [expval_mulVec, hamiltonian_covariance h]
  refine ⟨(norm_eq ψ).trans hψ.1, fun φ hφ => ?_⟩
  -- every trial state is the image of `U† φ`
  have back : U *ᵥ (Uᴴ *ᵥ φ) = φ := by
    rw [Matrix.mulVec_mulVec, mul_eq_one_comm.mp h.unitary, Matrix.one_mulVec]
  have h1 := norm_eq (Uᴴ *ᵥ φ)
  have h2 := energy_eq (Uᴴ *ᵥ φ)
  rw [back] at h1 h2
  rw [energy_eq ψ, h2]
  exact hψ.2 _ (h1.symm.trans hφ)
```

The two identities for χ appear as `norm_eq` and `energy_eq`, and `back` is the equation U U†φ = φ. No uniqueness has been used so far.

## Invariance of the density

Suppose that the potential is invariant, v_σ(i) = v_i for every i, and that every ground state of H(v) is a complex multiple of ψ. The second condition says physically that the ground level is non-degenerate.

Invariance of v means v∘σ = v, so Uψ is again a ground state of H(v), and by uniqueness Uψ = cψ for some complex number c. Expectation values scale as

⟨A⟩_cψ = |c|² ⟨A⟩_ψ.

Taking A = 1 and using that both states are normalised gives |c|² = 1. Hence

ρ_σ(i)[ψ] = ρ_i[Uψ] = ρ_i[cψ] = |c|² ρ_i[ψ] = ρ_i[ψ].

```lean
/-- If the potential is `σ`-invariant and the ground state is unique up to a factor,
the ground-state density is `σ`-invariant. -/
theorem density_invariant (h : LatticeSymmetry H0 n U σ) (hv : ∀ i, v (σ i) = v i)
    (hψ : IsGroundState (hamiltonian H0 n v) ψ)
    (huniq : ∀ φ, IsGroundState (hamiltonian H0 n v) φ → ∃ c : ℂ, φ = c • ψ) (i : ι) :
    density n ψ (σ i) = density n ψ i := by
  have hU := groundState_mulVec h hψ
  rw [show v ∘ σ = v from funext hv] at hU
  obtain ⟨c, hc⟩ := huniq _ hU
  have scale : ∀ A : Matrix m m ℂ, expval A (c • ψ) = ‖c‖ ^ 2 * expval A ψ := fun A => by
    have hcc : star c * c = ((‖c‖ ^ 2 : ℝ) : ℂ) := by
      rw [Complex.ofReal_pow]
      exact Complex.conj_mul' c
    unfold expval
    rw [star_smul, Matrix.mulVec_smul, smul_dotProduct, dotProduct_smul, smul_eq_mul,
      smul_eq_mul, ← mul_assoc, hcc, Complex.re_ofReal_mul]
  -- normalisation makes the factor a pure phase
  have h1 := hU.1
  rw [hc, scale, hψ.1, mul_one] at h1
  rw [← density_mulVec h, hc]
  unfold density
  rw [scale, h1, one_mul]
```

The hypotheses read directly: `hv` is the invariance of the potential, `hψ` says that ψ is a ground state, and `huniq` is uniqueness up to a factor. That the factor is a pure phase is derived in the proof, through `scale` and the norm `h1`. The final rewrites are the chain of equalities above.

For lattice density functional theory this means that, in a finite model with such a symmetry, a σ-invariant potential and a non-degenerate ground state, the ground-state density needs to be specified at only one site in each orbit of σ. For a degenerate level the theorem makes no statement about individual ground states or about ensembles of them.

## Uniform density when one permutation connects all sites

Assume in addition that repeated application of σ leads from any site to any other, as a one-site translation does on a periodic chain. Applying the invariance k times gives

ρ_σᵏ(i)[ψ] = ρ_i[ψ],

so all sites carry the same density. If ψ has particle number N, meaning (Σ_j n_j) ψ = Nψ, then

N = ⟨Σ_j n_j⟩_ψ = Σ_j ρ_j[ψ] = M ρ_i[ψ],

where M is the number of sites. Every site therefore has density N/M.

```lean
/-- If moreover powers of `σ` connect all sites and `ψ` has particle number `N`,
every site carries the same density, `N` divided by the number of sites. -/
theorem density_uniform (h : LatticeSymmetry H0 n U σ) (hv : ∀ i, v (σ i) = v i)
    (hψ : IsGroundState (hamiltonian H0 n v) ψ)
    (huniq : ∀ φ, IsGroundState (hamiltonian H0 n v) φ → ∃ c : ℂ, φ = c • ψ)
    (htrans : ∀ i j, ∃ k : ℕ, (σ ^ k) i = j) {N : ℝ}
    (hN : (∑ i, n i) *ᵥ ψ = (N : ℂ) • ψ) (i : ι) :
    (Fintype.card ι : ℝ) * density n ψ i = N := by
  have orbit : ∀ k : ℕ, density n ψ ((σ ^ k) i) = density n ψ i := by
    intro k
    induction k with
    | zero => simp
    | succ k ih =>
      rw [pow_succ', Equiv.Perm.mul_apply, density_invariant h hv hψ huniq, ih]
  have const : ∀ j, density n ψ j = density n ψ i := fun j => by
    obtain ⟨k, hk⟩ := htrans i j
    rw [← hk, orbit]
  -- the densities add up to the particle number
  have total : expval (∑ j, n j) ψ = ∑ j, density n ψ j :=
    map_sum (AddMonoidHom.mk' (fun A : Matrix m m ℂ => expval A ψ)
      (fun A B => by simp [expval, Matrix.add_mulVec, dotProduct_add])) n Finset.univ
  have number : expval (∑ j, n j) ψ = N := by
    have h1 := hψ.1
    unfold expval at h1 ⊢
    rw [Matrix.one_mulVec] at h1
    rw [hN, dotProduct_smul, smul_eq_mul, Complex.re_ofReal_mul, h1, mul_one]
  rw [← number, total, Finset.sum_congr rfl (fun j _ => const j)]
  simp
```

The induction on k is `orbit`, and `const` turns it into equality of all densities. The facts `total` and `number` evaluate the expectation of Σ_j n_j in the two ways shown. The hypothesis `htrans` concerns the powers of a single σ. Where several independent translations are needed to reach every site, `density_invariant` applies to each of them, but `density_uniform` does not apply to any single one of them.

## One particle on two sites

A simple example with a reflection is a single particle on sites 0 and 1. Its state has amplitudes φ_0 and φ_1, and H₀ is hopping with amplitude −t:

(H₀φ)_0 = −t φ_1, (H₀φ)_1 = −t φ_0.

```lean
/-- Hopping of one particle between two sites with amplitude `-t`. -/
def dimerHop (t : ℝ) : Matrix (Fin 2) (Fin 2) ℂ := !![0, -(t : ℂ); -(t : ℂ), 0]
```

The occupations project onto the two sites: n_0 = diag(1, 0) and n_1 = diag(0, 1).

```lean
/-- The site occupations of the one-particle dimer. -/
def dimerN : Fin 2 → Matrix (Fin 2) (Fin 2) ℂ := ![!![1, 0; 0, 0], !![0, 0; 0, 1]]
```

The reflection S exchanges the amplitudes, (Sφ)_0 = φ_1 and (Sφ)_1 = φ_0.

```lean
/-- The reflection exchanging the two sites. -/
def dimerSwap : Matrix (Fin 2) (Fin 2) ℂ := !![0, 1; 1, 0]
```

The candidate ground state is the symmetric combination, with amplitude (1 + i)/2 on each site. Since |(1 + i)/2|² = 1/2, it is normalised. It differs from the familiar (1, 1)/√2 only by a phase, chosen so that no square root appears.

```lean
/-- The state with amplitude `(1 + i)/2` on both sites. -/
def dimerState : Fin 2 → ℂ := fun _ => ⟨1 / 2, 1 / 2⟩
```

Multiplying the 2 × 2 matrices gives S†S = 1, S H₀ = H₀ S, S† n_0 S = n_1 and S† n_1 S = n_0. So S is a lattice symmetry whose permutation swaps 0 and 1, for every real t.

```lean
/-- Reflection is a lattice symmetry of the dimer for every hopping amplitude. -/
theorem dimer_symmetry (t : ℝ) :
    LatticeSymmetry (dimerHop t) dimerN dimerSwap (Equiv.swap 0 1) := by
  refine ⟨?_, ?_, Fin.forall_fin_two.2 ⟨?_, ?_⟩⟩
  · ext a b
    fin_cases a <;> fin_cases b <;> simp [dimerSwap, Matrix.mul_apply, Fin.sum_univ_two]
  · ext a b
    fin_cases a <;> fin_cases b <;>
      simp [dimerSwap, dimerHop, Matrix.mul_apply, Fin.sum_univ_two]
  · rw [Equiv.swap_apply_left]
    ext a b
    fin_cases a <;> fin_cases b <;>
      simp [dimerSwap, dimerN, Matrix.mul_apply, Fin.sum_univ_two]
  · rw [Equiv.swap_apply_right]
    ext a b
    fin_cases a <;> fin_cases b <;>
      simp [dimerSwap, dimerN, Matrix.mul_apply, Fin.sum_univ_two]
```

The proof compares the matrices entry by entry.

In a constant potential u the energy is

⟨H⟩_φ = u(|φ_0|² + |φ_1|²) − 2t Re(φ_0* φ_1).

Substituting 2 Re(φ_0* φ_1) = |φ_0|² + |φ_1|² − |φ_0 − φ_1|² gives

⟨H⟩_φ = (u − t)⟨1⟩_φ + t |φ_0 − φ_1|².

```lean
/-- The dimer energy in a constant potential `u`, written with the square of the
amplitude difference. -/
theorem dimer_energy (t u : ℝ) (φ : Fin 2 → ℂ) :
    expval (hamiltonian (dimerHop t) dimerN (fun _ => u)) φ
      = (u - t) * expval 1 φ + t * Complex.normSq (φ 0 - φ 1) := by
  simp [expval, hamiltonian, dimerHop, dimerN, Matrix.mulVec, dotProduct,
    Fin.sum_univ_two, Matrix.one_apply, Complex.normSq_apply]
  ring
```

Let t > 0. For normalised φ the energy is at least u − t, and the symmetric state reaches this value. Conversely, a ground state φ must have |φ_0 − φ_1|² = 0, so φ_0 = φ_1. Because (1 − i)(1 + i)/2 = 1, such a φ equals φ_0(1 − i) times the symmetric state. The ground state is thus unique up to a factor.

```lean
/-- For `t > 0` the dimer in a constant potential has the reflection symmetry, and
`dimerState` is its ground state, unique up to a factor. -/
theorem density_invariant_witness {t : ℝ} (ht : 0 < t) (u : ℝ) :
    LatticeSymmetry (dimerHop t) dimerN dimerSwap (Equiv.swap 0 1) ∧
    IsGroundState (hamiltonian (dimerHop t) dimerN (fun _ => u)) dimerState ∧
    ∀ φ, IsGroundState (hamiltonian (dimerHop t) dimerN (fun _ => u)) φ →
      ∃ c : ℂ, φ = c • dimerState := by
  have hn : expval 1 dimerState = 1 := by
    unfold expval
    rw [Matrix.one_mulVec]
    norm_num [dimerState, dotProduct, Fin.sum_univ_two, Complex.mul_re]
  have he : expval (hamiltonian (dimerHop t) dimerN (fun _ => u)) dimerState = u - t := by
    rw [dimer_energy, hn]
    simp [dimerState]
  refine ⟨dimer_symmetry t, ⟨hn, fun φ hφ => ?_⟩, fun φ hφ => ?_⟩
  · rw [he, dimer_energy, hφ, mul_one]
    linarith [mul_nonneg ht.le (Complex.normSq_nonneg (φ 0 - φ 1))]
  · -- minimal energy forces equal amplitudes
    have hle := hφ.2 dimerState hn
    rw [he, dimer_energy, hφ.1, mul_one] at hle
    have hz : Complex.normSq (φ 0 - φ 1) = 0 := by
      nlinarith [Complex.normSq_nonneg (φ 0 - φ 1)]
    have h01 : φ 0 = φ 1 := sub_eq_zero.mp (Complex.normSq_eq_zero.mp hz)
    have hall : ∀ i, φ i = φ 0 := Fin.forall_fin_two.2 ⟨rfl, h01.symm⟩
    have hk : (⟨1, -1⟩ : ℂ) * ⟨1 / 2, 1 / 2⟩ = 1 := by
      apply Complex.ext <;> norm_num [Complex.mul_re, Complex.mul_im]
    refine ⟨φ 0 * ⟨1, -1⟩, funext fun i => ?_⟩
    rw [hall i]
    simp only [Pi.smul_apply, smul_eq_mul, dimerState]
    rw [mul_assoc, hk, mul_one]
```

A constant potential is trivially invariant under the swap, so this dimer satisfies every hypothesis of `density_invariant`.

At t = 0 the energy formula reduces to ⟨H⟩_φ = u⟨1⟩_φ, and every normalised state is a ground state. One of them is (1, 0), the particle localised on site 0. Its densities are

ρ_0 = 1, ρ_1 = 0,

which the reflection does not preserve.

```lean
/-- Without hopping, the state localised on one site is a ground state of the dimer in
a constant potential, and its density is not reflection invariant. -/
theorem degenerate_density_not_invariant (u : ℝ) :
    IsGroundState (hamiltonian (dimerHop 0) dimerN (fun _ => u)) ![1, 0] ∧
    density dimerN ![1, 0] (Equiv.swap (0 : Fin 2) 1 0) ≠ density dimerN ![1, 0] 0 := by
  have hn : expval 1 (![1, 0] : Fin 2 → ℂ) = 1 := by
    unfold expval
    rw [Matrix.one_mulVec]
    simp [dotProduct, Fin.sum_univ_two]
  refine ⟨⟨hn, fun φ hφ => ?_⟩, ?_⟩
  · rw [dimer_energy, dimer_energy, hφ, hn, zero_mul, zero_mul]
  · rw [Equiv.swap_apply_left]
    simp [density, expval, dimerN, Matrix.mulVec, dotProduct, Fin.sum_univ_two]

end

end LatticeDensitySymmetry
```

The symmetry S and the invariant potential are still present at t = 0. Only the uniqueness of the ground state is lost, and a ground state can then have a density that is not invariant.

```lean
#print axioms LatticeDensitySymmetry.density_uniform
#print axioms LatticeDensitySymmetry.degenerate_density_not_invariant
```

```
'LatticeDensitySymmetry.density_uniform' depends on axioms: [propext, Classical.choice, Quot.sound]
'LatticeDensitySymmetry.degenerate_density_not_invariant' depends on axioms: [propext, Classical.choice, Quot.sound]
```
